import Mathlib

/-!
# Backscattering and diffusion of electrons in a field-free silicon film

Nondegenerate electrons enter a silicon film at x = 0; both ends, x = 0 and x = L, absorb every electron that reaches them. No field acts along x. An electron moving either way is turned back with probability dx/lam in a path element dx, where lam is the backscattering length.

Per time and film width, J0 is the injected flux, Jp the rightward and Jm the leftward flux (both as magnitudes), and Jn = Jp − Jm the net flux. Each directed population has the velocity distribution of half a Maxwellian, with mean speed v along x. The sheet density is (Jp + Jm)/v, and the diffusion coefficient is v·lam/2.

The transmitted fraction is p, and s1 and s2 are the independent standard errors of lam and v. The Boltzmann constant times the film temperature is a, and the effective mass along x is 2a/(πv²).
-/

open Real

namespace BackscatteringAndDiffusionOfElectronsIn

/-- The rightward flux Jp = J0 − Jn·x/lam, with Jn = J0·lam/(lam + L), satisfies dJp/dx = −Jp/lam + Jm/lam. -/
theorem rightward_flux_satisfies_backscattering_equation (x L lam J0 Jn Jp Jm : ℝ) (hx : 0 < x) (hL : 0 < L) (hlam : 0 < lam) (hJ0 : 0 < J0)
    (eJn : Jn = J0 * lam / (lam + L)) (eJp : Jp = J0 - Jn * x / lam) (eJm : Jm = Jp - Jn) :
    deriv (fun x ↦ J0 - J0 * lam / (lam + L) * x / lam) x = (-Jp) / lam + Jm / lam := by
  subst eJm eJp eJn
  have hder : HasDerivAt (fun x ↦ J0 - J0 * lam / (lam + L) * x / lam) _ x :=
    (((hasDerivAt_id' _).const_mul (J0 * lam / (lam + L))).div_const lam).const_sub J0
  rw [hder.deriv]
  ring

/-- The leftward flux Jm = Jp − Jn satisfies dJm/dx = −Jp/lam + Jm/lam, with the same right-hand side as for the rightward flux. -/
theorem leftward_flux_satisfies_backscattering_equation (x L lam J0 Jn Jp Jm : ℝ) (hx : 0 < x) (hL : 0 < L) (hlam : 0 < lam) (hJ0 : 0 < J0)
    (eJn : Jn = J0 * lam / (lam + L)) (eJp : Jp = J0 - Jn * x / lam) (eJm : Jm = Jp - Jn) :
    deriv (fun x ↦ J0 - J0 * lam / (lam + L) * x / lam - J0 * lam / (lam + L)) x = (-Jp) / lam + Jm / lam := by
  subst eJm eJp eJn
  have hder : HasDerivAt (fun x ↦ J0 - J0 * lam / (lam + L) * x / lam - J0 * lam / (lam + L)) _ x :=
    ((((hasDerivAt_id' _).const_mul (J0 * lam / (lam + L))).div_const lam).const_sub J0).sub_const (J0 * lam / (lam + L))
  rw [hder.deriv]
  ring

/-- At x = L the leftward flux is zero: no electrons enter from the right. -/
theorem leftward_flux_vanishes_at_far_end (L lam J0 : ℝ) (hL : 0 < L) (hlam : 0 < lam) (hJ0 : 0 < J0) :
    J0 - J0 * lam / (lam + L) * L / lam - J0 * lam / (lam + L) = 0 := by
  field_simp
  ring

/-- The net flux equals minus the diffusion coefficient v·lam/2 times the derivative of the sheet density with respect to x. -/
theorem net_flux_obeys_fick_law (x L lam J0 v Jn : ℝ) (hx : 0 < x) (hL : 0 < L) (hlam : 0 < lam) (hJ0 : 0 < J0)
    (hv : 0 < v) (eJn : Jn = J0 * lam / (lam + L)) :
    (-(v * lam / 2)) * deriv (fun x ↦ (J0 - J0 * lam / (lam + L) * x / lam + (J0 - J0 * lam / (lam + L) * x / lam - J0 * lam / (lam + L))) / v) x = Jn := by
  subst eJn
  have hder : HasDerivAt (fun x ↦ (J0 - J0 * lam / (lam + L) * x / lam + (J0 - J0 * lam / (lam + L) * x / lam - J0 * lam / (lam + L))) / v) _ x :=
    (((((hasDerivAt_id' _).const_mul (J0 * lam / (lam + L))).div_const lam).const_sub J0).fun_add (((((hasDerivAt_id' _).const_mul (J0 * lam / (lam + L))).div_const lam).const_sub J0).sub_const (J0 * lam / (lam + L)))).div_const v
  rw [hder.deriv]
  field_simp
  ring

/-- The backscattering length, written as L·p/(1 − p), has the derivative L/(1 − p)² with respect to the transmitted fraction p. -/
theorem deriv_backscattering_length_wrt_transmitted_fraction (L p : ℝ) (hL : 0 < L) (hp : 0 < p) (hne : 1 - p ≠ 0) (hne1 : (1 - p) ^ 2 ≠ 0) :
    deriv (fun p ↦ L * p / (1 - p)) p = L / (1 - p) ^ 2 := by
  have hder : HasDerivAt (fun p ↦ L * p / (1 - p)) _ p :=
    ((hasDerivAt_id' _).const_mul L).fun_div ((hasDerivAt_id' _).const_sub 1) hne
  rw [hder.deriv]
  ring

/-- For the diffusion coefficient v·lam/2, take the derivatives with respect to lam and v, each times the standard error of its variable. The sum of their squares equals the squared diffusion coefficient times the sum of the squared relative errors of lam and v. -/
theorem diffusion_coefficient_error_from_relative_errors (lam v s1 s2 : ℝ) (hlam : 0 < lam) (hv : 0 < v) (hs1 : 0 < s1) (hs2 : 0 < s2) :
    (deriv (fun lam ↦ v * lam / 2) lam * s1) ^ 2 + (deriv (fun v ↦ v * lam / 2) v * s2) ^ 2 = (v * lam / 2) ^ 2 * ((s1 / lam) ^ 2 + (s2 / v) ^ 2) := by
  have hder1 : HasDerivAt (fun lam ↦ v * lam / 2) _ lam :=
    ((hasDerivAt_id' _).const_mul v).div_const 2
  have hder2 : HasDerivAt (fun v ↦ v * lam / 2) _ v :=
    ((hasDerivAt_id' _).mul_const lam).div_const 2
  rw [hder1.deriv, hder2.deriv]
  field_simp

/-- At fixed temperature, the derivative of the effective mass 2a/(πv²) with respect to the mean speed v is −2 times the mass divided by v. -/
theorem deriv_effective_mass_wrt_mean_speed (v a : ℝ) (hv : 0 < v) (ha : 0 < a) :
    deriv (fun v ↦ 2 * a / (π * v ^ 2)) v = (-2) * (2 * a / (π * v ^ 2)) / v := by
  have hder : HasDerivAt (fun v ↦ 2 * a / (π * v ^ 2)) _ v :=
    (hasDerivAt_const _ (2 * a)).fun_div (((hasDerivAt_id' _).fun_pow 2).const_mul π) (by positivity)
  rw [hder.deriv]
  field_simp
  ring

end BackscatteringAndDiffusionOfElectronsIn
